import Mathlib

/-!
# Bleaching of a diazonaphthoquinone resist: Dill parameters and quantum yield

Monochromatic light crosses a resist film without reflection or scattering. Diazonaphthoquinone (DNQ) groups bleach to a photostable product, and Beer–Lambert absorptions add. Here x is the unconverted DNQ fraction, cv the initial DNQ concentration, ep the product's decadic molar absorptivity ε_P, ar the resin's constant absorption coefficient, and log the natural logarithm. In the first theorem ev is DNQ's decadic molar absorptivity ε; in the last it is the difference ε − ε_P. Dill's parameters are A = ln(10)(ε − ε_P)·cv and B = ln(10)·ε_P·cv + ar.

The transmittances before exposure and after full bleaching are t0 and ti. With s the initial slope of transmittance against dose, Dill's bleaching rate constant is C = s(−ln t0)/(ln(ti/t0)·t0·(1 − t0)). The quantum yield is proportional to C/ε, so using A/(ln(10)·cv) in place of ε multiplies it by ε/(ε − ε_P).
-/

open Real

namespace BleachingOfADiazonaphthoquinoneResistDill

/-- The summed absorption coefficient of DNQ, product and resin equals A·x + B, with A = ln(10)(ev − ep)·cv and B = ln(10)·ep·cv + ar. -/
theorem absorption_coefficient_eq_dill_form (x ev cv ep ar : ℝ) (hx : 0 < x) (hev : 0 < ev) (hcv : 0 < cv) (hep : 0 < ep)
    (har : 0 < ar) :
    log 10 * cv * (ev * x + ep * (1 - x)) + ar = log 10 * (ev - ep) * cv * x + log 10 * ep * cv + ar := by
  ring

/-- At fixed t0, the logarithmic derivative of C/s = (−ln t0)/(ln(ti/t0)·t0·(1 − t0)) with respect to the bleached transmittance ti is −1/(ln(ti/t0)·ti). The transmittances are positive, and C/s and the denominators are nonzero. -/
theorem log_derivative_of_dill_c_wrt_bleached_transmittance (t0 ti : ℝ) (ht0 : 0 < t0) (hti : 0 < ti)
    (hne : (-log t0) / (log (ti / t0) * t0 * (1 - t0)) ≠ 0)
    (hne1 : log (ti / t0) * t0 * (1 - t0) ≠ 0) (hne2 : log (ti / t0) * ti ≠ 0) :
    deriv (fun ti ↦ (-log t0) / (log (ti / t0) * t0 * (1 - t0))) ti / ((-log t0) / (log (ti / t0) * t0 * (1 - t0))) = (-1) / (log (ti / t0) * ti) := by
  have hder : HasDerivAt (fun ti ↦ (-log t0) / (log (ti / t0) * t0 * (1 - t0))) _ ti :=
    (hasDerivAt_const _ (-log t0)).fun_div (((((hasDerivAt_id' _).div_const t0).log (by positivity)).mul_const t0).mul_const (1 - t0)) hne1
  rw [hder.deriv]
  grind

/-- With ev = ε − ε_P > 0, the ratio ε/(ε − ε_P) of apparent to true quantum yield equals 1 + (B − ar)/A. -/
theorem apparent_yield_ratio_in_dill_parameters (ev cv ep ar : ℝ) (hev : 0 < ev) (hcv : 0 < cv) (hep : 0 < ep) (har : 0 < ar)
    (hne : log 10 * ev * cv ≠ 0) :
    (ev + ep) / ev = 1 + (log 10 * ep * cv + ar - ar) / (log 10 * ev * cv) := by
  field_simp
  ring

end BleachingOfADiazonaphthoquinoneResistDill
